import Mathlib

/-!
# Well-proximity shift across a transistor: average and variance of the inverse-square part

A transistor of width w lies beside a straight well-mask edge that runs parallel to the current. Its channel extends from distance d to distance d + w from the edge. In the model used here, one part of the threshold-voltage shift of a channel strip at distance u from the edge is proportional to (r/u)², where r is a reference length. All three lengths are positive.

Averages over the width are 1/w times the integral from u = d to u = d + w. The integrated forms are taken as given: r²/w · (1/d − 1/(d + w)) for the average of (r/u)², and r⁴/(3w) · (1/d³ − 1/(d + w)³) for the average of its square, (r/u)⁴. The theorems are algebraic identities for these expressions.
-/

open Real

namespace WellProximityShiftAcrossATransistor

/-- The width average of (r/u)², given in its integrated form, equals r² divided by the product of the distances from the well edge to the two sides of the channel. -/
theorem inverse_square_average_eq_sq_div_mul_edge_distances (r d w : ℝ) (hr : 0 < r) (hd : 0 < d) (hw : 0 < w) :
    r ^ 2 / w * (1 / d - 1 / (d + w)) = r ^ 2 / (d * (d + w)) := by
  field_simp
  ring

/-- The variance of (r/u)² across the width, written as the average of its square minus the square of its average, equals one third of the average times the squared difference between r/d and r/(d + w). -/
theorem inverse_square_variance_eq_average_mul_sq_diff_div_three (r d w : ℝ) (hr : 0 < r) (hd : 0 < d) (hw : 0 < w) :
    r ^ 4 / (3 * w) * (1 / d ^ 3 - 1 / (d + w) ^ 3) - (r ^ 2 / (d * (d + w))) ^ 2 = r ^ 2 / (d * (d + w)) * (r / d - r / (d + w)) ^ 2 / 3 := by
  field_simp
  ring

end WellProximityShiftAcrossATransistor
